import Mathlib

/-!
# Field and currents in the n region of a p⁺n diode

In the quasi-neutral n region of a forward-biased p⁺n diode, holes and electrons drift and diffuse along x, the distance from the depletion edge. Neutrality is assumed: the electron density is N1 + pp, with N1 the donor density and pp the hole density, and both densities have the same gradient g1 along x. The elementary charge is q1, the hole mobility m1, the electron mobility b1·m1 and the thermal voltage u1 = k_BT/q1. By the Einstein relation the diffusion coefficients are m1·u1 and b1·m1·u1. The hole and electron current densities are hJp and hJn, and Ef is the electric field.

For the long diode at low injection, the excess hole density is taken as dps = D1·exp(−x/l1), with D1 its edge value and l1 the hole diffusion length. Jt is the total current density, Ex the low-injection field at x and e1 the permittivity.
-/

open Real

namespace FieldAndCurrentsInTheN

/-- The electric field equals the total current density plus (b1 − 1) times the whole hole current density, divided by q1·b1·m1·(N1 + 2·pp). -/
theorem field_from_total_and_hole_current (q1 m1 b1 u1 N1 pp Ef g1 hJn hJp : ℝ) (hq1 : 0 < q1) (hm1 : 0 < m1) (hb1 : 0 < b1)
    (hu1 : 0 < u1) (hN1 : 0 < N1) (hpp : 0 < pp)
    (ehJn : hJn = q1 * b1 * m1 * (N1 + pp) * Ef + q1 * b1 * m1 * u1 * g1)
    (ehJp : hJp = q1 * m1 * pp * Ef - q1 * m1 * u1 * g1) :
    (hJp + hJn + (b1 - 1) * hJp) / (q1 * b1 * m1 * (N1 + 2 * pp)) = Ef := by
  subst ehJp ehJn
  field_simp
  ring

/-- The electric field equals the total current density plus (b1 − 1) times the hole diffusion current density −q1·m1·u1·g1, divided by the local conductivity. -/
theorem field_from_total_and_hole_diffusion_current (q1 m1 b1 u1 N1 pp Ef g1 hJn hJp : ℝ) (hq1 : 0 < q1) (hm1 : 0 < m1) (hb1 : 0 < b1)
    (hu1 : 0 < u1) (hN1 : 0 < N1) (hpp : 0 < pp)
    (ehJn : hJn = q1 * b1 * m1 * (N1 + pp) * Ef + q1 * b1 * m1 * u1 * g1)
    (ehJp : hJp = q1 * m1 * pp * Ef - q1 * m1 * u1 * g1) :
    (hJp + hJn - (b1 - 1) * q1 * m1 * u1 * g1) / (q1 * m1 * (b1 * (N1 + pp) + pp)) = Ef := by
  subst ehJp ehJn
  field_simp
  ring

/-- For the exponential hole profile and the low-injection field, the electron drift and diffusion current densities at depth x add up to Jt·(1 − exp(−x/l1)). -/
theorem electron_drift_add_diffusion_at_low_injection (q1 m1 b1 u1 N1 D1 l1 x Jt Ex : ℝ) (hq1 : 0 < q1) (hm1 : 0 < m1) (hb1 : 0 < b1)
    (hu1 : 0 < u1) (hN1 : 0 < N1) (hD1 : 0 < D1) (hl1 : 0 < l1) (hx : 0 < x)
    (eJt : Jt = q1 * m1 * u1 * D1 / l1)
    (eEx : Ex = Jt * (1 + (b1 - 1) * exp ((-x) / l1)) / (q1 * b1 * m1 * N1)) :
    q1 * b1 * m1 * N1 * Ex + q1 * b1 * m1 * u1 * deriv (fun x ↦ D1 * exp ((-x) / l1)) x = Jt * (1 - exp ((-x) / l1)) := by
  subst eEx eJt
  have hder : HasDerivAt (fun x ↦ D1 * exp ((-x) / l1)) _ x :=
    ((hasDerivAt_id' _).fun_neg.div_const l1).exp.const_mul D1
  rw [hder.deriv]
  field_simp
  ring

/-- The space charge density that Gauss's law assigns to the low-injection field, divided by the charge density of the excess holes, is −(b1 − 1)/b1 times the square of the Debye length over the diffusion length. The squared Debye length is e1·u1/(q1·N1). -/
theorem space_charge_to_excess_hole_charge_ratio (q1 m1 b1 u1 N1 D1 l1 x e1 dps : ℝ) (hq1 : 0 < q1) (hm1 : 0 < m1) (hb1 : 0 < b1)
    (hu1 : 0 < u1) (hN1 : 0 < N1) (hD1 : 0 < D1) (hl1 : 0 < l1) (hx : 0 < x) (he1 : 0 < e1)
    (edps : dps = D1 * exp ((-x) / l1)) :
    e1 * deriv (fun x ↦ q1 * m1 * u1 * D1 / l1 * (1 + (b1 - 1) * exp ((-x) / l1)) / (q1 * b1 * m1 * N1)) x / (q1 * dps) = (-(b1 - 1)) / b1 * e1 * u1 / (q1 * N1 * l1 ^ 2) := by
  subst edps
  have hder : HasDerivAt (fun x ↦ q1 * m1 * u1 * D1 / l1 * (1 + (b1 - 1) * exp ((-x) / l1)) / (q1 * b1 * m1 * N1)) _ x :=
    (((((hasDerivAt_id' _).fun_neg.div_const l1).exp.const_mul (b1 - 1)).const_add 1).const_mul (q1 * m1 * u1 * D1 / l1)).div_const (q1 * b1 * m1 * N1)
  rw [hder.deriv]
  field_simp

end FieldAndCurrentsInTheN
